import Mathlib

/-!
# Thermal loss of a condensed SiF₄ film during a linear warm-up

A condensed SiF₄ film on a silicon wafer is warmed from the absolute temperature T₀ at the constant rate b. Film and wafer share one temperature T. The film thins only by thermal loss, at the rate r₀·exp(−g/T) whatever thickness is left, and nothing condenses again. Here r₀ is constant and g = E/k, with E the constant energy per molecule in the loss law and k Boltzmann's constant.

Lo is the thickness lost since the start, divided by r₀/b. Gf = (T²/g)·exp(−g/T) is a scale for this loss, also divided by r₀/b: the loss rate at T times the time T²/(g·b) the ramp takes to cross the interval T²/g. The variable s = g/T₀ − g/T grows on warming. The constant a is 1 + 2·Tᵥ/g, where Tᵥ is the temperature at which the film vanishes.
-/

open Real

namespace ThermalLossOfACondensedSif

/-- The derivative of the loss scale Gf with respect to temperature is Gf·(g/T² + 2/T). -/
theorem deriv_loss_scale_wrt_temperature (T g Gf : ℝ) (hT : 0 < T) (hg : 0 < g) (eGf : Gf = T ^ 2 / g * exp ((-g) / T)) :
    deriv (fun T ↦ T ^ 2 / g * exp ((-g) / T)) T = Gf * (g / T ^ 2 + 2 / T) := by
  subst eGf
  have hder : HasDerivAt (fun T ↦ T ^ 2 / g * exp ((-g) / T)) _ T :=
    (((hasDerivAt_id' _).fun_pow 2).div_const g).fun_mul ((hasDerivAt_const _ (-g)).fun_div (hasDerivAt_id' _) (by positivity)).exp
  rw [hder.deriv]
  field_simp
  ring

/-- With exp(−g/T) as the temperature derivative of the loss Lo, the quotient-rule expression for the derivative of Lo/Gf equals (g/T²)·(1 − (Lo/Gf)·(1 + 2T/g)). -/
theorem quotient_rule_for_loss_to_scale_ratio (T g Lo Gf : ℝ) (hT : 0 < T) (hg : 0 < g) (hLo : 0 < Lo)
    (eGf : Gf = T ^ 2 / g * exp ((-g) / T)) :
    exp ((-g) / T) / Gf - Lo * deriv (fun T ↦ T ^ 2 / g * exp ((-g) / T)) T / Gf ^ 2 = g / T ^ 2 * (1 - Lo / Gf * (1 + 2 * T / g)) := by
  subst eGf
  have hder : HasDerivAt (fun T ↦ T ^ 2 / g * exp ((-g) / T)) _ T :=
    (((hasDerivAt_id' _).fun_pow 2).div_const g).fun_mul ((hasDerivAt_const _ (-g)).fun_div (hasDerivAt_id' _) (by positivity)).exp
  rw [hder.deriv]
  field_simp
  ring

/-- The function q(s) = (1 − exp(−a·s))/a satisfies the relaxation equation dq/ds = 1 − a·q. -/
theorem exponential_approach_solves_relaxation_equation (s a : ℝ) (hs : 0 < s) (ha : 0 < a) :
    deriv (fun s ↦ (1 - exp ((-a) * s)) / a) s = 1 - a * ((1 - exp ((-a) * s)) / a) := by
  have hder : HasDerivAt (fun s ↦ (1 - exp ((-a) * s)) / a) _ s :=
    (((hasDerivAt_id' _).const_mul (-a)).exp.const_sub 1).div_const a
  rw [hder.deriv]
  field_simp
  ring

/-- The logarithmic derivative of the loss scale, d ln Gf / d ln T, is g/T + 2. -/
theorem logarithmic_temperature_sensitivity_of_loss_scale (T g Gf : ℝ) (hT : 0 < T) (hg : 0 < g) (eGf : Gf = T ^ 2 / g * exp ((-g) / T)) :
    T * deriv (fun T ↦ T ^ 2 / g * exp ((-g) / T)) T / Gf = g / T + 2 := by
  subst eGf
  have hder : HasDerivAt (fun T ↦ T ^ 2 / g * exp ((-g) / T)) _ T :=
    (((hasDerivAt_id' _).fun_pow 2).div_const g).fun_mul ((hasDerivAt_const _ (-g)).fun_div (hasDerivAt_id' _) (by positivity)).exp
  rw [hder.deriv]
  field_simp
  ring

end ThermalLossOfACondensedSif
